import Mathlib

/-!
# Flexural resistivity of a flat Dirac sheet: temperature and density exponents

A free-standing, flat, tension-free sheet has massless Dirac carriers that scatter off pairs of flexural phonons. Its resistivity is taken in the form for large k_F/q_c, proportional to T²(ln(k_F/q_c) − 1/2)/n, with temperature T, carrier density n, Fermi wavenumber k_F ∝ √n and cutoff wavenumber q_c ∝ √T of the height fluctuations.

The symbol y is k_F/q_c at a reference temperature and density. In the temperature theorem, t is T divided by its reference value at fixed n, and gT is the resistivity divided by a factor independent of t. In the density theorem, t is n divided by its reference value at fixed T, and gn is the resistivity divided by a factor independent of t.
-/

open Real

namespace FlexuralResistivityOfAFlatDirac

/-- At fixed carrier density, the derivative of the logarithm of the resistivity with respect to the logarithm of temperature is 2 − 1/(2ℓ). Here ℓ = ln(k_F/q_c) − 1/2, taken at the actual temperature and nonzero. -/
theorem resistivity_local_temperature_exponent (y t gT : ℝ) (hy : 0 < y) (ht : 0 < t) (hne : gT ≠ 0)
    (hne1 : 2 * (log (y / √t) - 1 / 2) ≠ 0) (egT : gT = t ^ 2 * (log (y / √t) - 1 / 2)) :
    t * deriv (fun t ↦ t ^ 2 * (log (y / √t) - 1 / 2)) t / gT = 2 - 1 / (2 * (log (y / √t) - 1 / 2)) := by
  subst egT
  have hder : HasDerivAt (fun t ↦ t ^ 2 * (log (y / √t) - 1 / 2)) _ t :=
    ((hasDerivAt_id' _).fun_pow 2).fun_mul ((((hasDerivAt_const _ y).fun_div ((hasDerivAt_id' _).sqrt (by positivity)) (by positivity)).log (by positivity)).sub_const (1 / 2))
  rw [hder.deriv]
  grind

/-- At fixed temperature, the derivative of the logarithm of the resistivity with respect to the logarithm of carrier density is −1 + 1/(2ℓ). Here ℓ = ln(k_F/q_c) − 1/2, taken at the actual density and nonzero. -/
theorem resistivity_local_density_exponent (y t gn : ℝ) (hy : 0 < y) (ht : 0 < t) (hne : gn ≠ 0)
    (hne1 : 2 * (log (y * √t) - 1 / 2) ≠ 0) (egn : gn = (log (y * √t) - 1 / 2) / t) :
    t * deriv (fun t ↦ (log (y * √t) - 1 / 2) / t) t / gn = (-1) + 1 / (2 * (log (y * √t) - 1 / 2)) := by
  subst egn
  have hder : HasDerivAt (fun t ↦ (log (y * √t) - 1 / 2) / t) _ t :=
    (((((hasDerivAt_id' _).sqrt (by positivity)).const_mul y).log (by positivity)).sub_const (1 / 2)).fun_div (hasDerivAt_id' _) (by positivity)
  rw [hder.deriv]
  grind

end FlexuralResistivityOfAFlatDirac
